import Mathlib

/-!
# Snap-in of a scanning-probe cantilever under van der Waals attraction

A rigid sphere of radius a on a cantilever, a linear spring of stiffness kk, faces a flat half-space. Non-retarded, additive van der Waals energies with Hamaker constant Hs attract it. The gap between the surfaces is z; without attraction it would be d. The height above the sphere's lowest point is y, and b = z + 2a is the height of its top above the sample. For z ≪ a the interaction energy is −Hs·a/(6z), and equilibrium loses stability (snap-in) at the critical gap z_c = (Hs·a/(3·kk))^(1/3). Scaled variables are x = z/z_c, dl = d/z_c and lm = z_c/a, with forces in units of kk·z_c and energies in units of kk·z_c². For z ≪ a equilibrium means dl = gs, where gs = x + 1/(2x²). At finite radius it means dl = x + 1/(2x²(1 + lm·x/2)²).
-/

open Real

namespace SnapInOfAScanningProbe

/-- A horizontal slice of the sphere at height y has the energy −(Hs/6)·y(2a − y)/(z + y)³ per unit thickness. Its derivative with respect to the gap z, the attraction per unit thickness, is (Hs/2)·y(2a − y)/(z + y)⁴. -/
theorem slice_energy_gap_derivative (z y a Hs : ℝ) (hz : 0 < z) (hy : 0 < y) (ha : 0 < a) (hHs : 0 < Hs) :
    deriv (fun z ↦ (-Hs) / 6 * y * (2 * a - y) / (z + y) ^ 3) z = Hs / 2 * y * (2 * a - y) / (z + y) ^ 4 := by
  have hder : HasDerivAt (fun z ↦ (-Hs) / 6 * y * (2 * a - y) / (z + y) ^ 3) _ z :=
    (hasDerivAt_const _ ((-Hs) / 6 * y * (2 * a - y))).fun_div (((hasDerivAt_id' _).add_const y).fun_pow 3) (by positivity)
  rw [hder.deriv]
  field_simp
  ring

/-- The expression 1/s − (z + b)/(2s²) + zb/(3s³), which arises in summing the attraction over the slices, has at s = b a value that exceeds its value at s = z by (b − z)³/(6z²b²). -/
theorem force_integral_boundary_terms (z b : ℝ) (hz : 0 < z) (hb : 0 < b) :
    1 / b - (z + b) / (2 * b ^ 2) + z * b / (3 * b ^ 3) - (1 / z - (z + b) / (2 * z ^ 2) + z * b / (3 * z ^ 3)) = (b - z) ^ 3 / (6 * z ^ 2 * b ^ 2) := by
  field_simp
  ring

/-- The sphere's attraction (Hs/2)·(2a)³/(6z²(z + 2a)²) equals the large-radius force Hs·a/(6z²) divided by (1 + z/(2a))². -/
theorem sphere_attraction_finite_radius_factor (z a Hs : ℝ) (hz : 0 < z) (ha : 0 < a) (hHs : 0 < Hs) :
    Hs / 2 * (2 * a) ^ 3 / (6 * z ^ 2 * (z + 2 * a) ^ 2) = Hs * a / (6 * z ^ 2) / (1 + z / (2 * a)) ^ 2 := by
  field_simp
  ring

/-- Minus the derivative with respect to z of the potential energy kk·(d − z)²/2 − Hs·a/(6z) is the spring force kk·(d − z) minus the attraction Hs·a/(6z²). -/
theorem net_force_from_potential_energy (z d a Hs kk : ℝ) (hz : 0 < z) (hd : 0 < d) (ha : 0 < a) (hHs : 0 < Hs) (hkk : 0 < kk) :
    -deriv (fun z ↦ kk * (d - z) ^ 2 / 2 - Hs * a / (6 * z)) z = kk * (d - z) - Hs * a / (6 * z ^ 2) := by
  have hder : HasDerivAt (fun z ↦ kk * (d - z) ^ 2 / 2 - Hs * a / (6 * z)) _ z :=
    (((((hasDerivAt_id' _).const_sub d).fun_pow 2).const_mul kk).div_const 2).fun_sub ((hasDerivAt_const _ (Hs * a)).fun_div ((hasDerivAt_id' _).const_mul 6) (by positivity))
  rw [hder.deriv]
  ring

/-- At fixed dl, the derivative of the scaled potential energy (dl − x)²/2 − 1/(2x) with respect to the scaled gap x is gs − dl. -/
theorem scaled_energy_slope (x dl gs : ℝ) (hx : 0 < x) (hdl : 0 < dl) (egs : gs = x + 1 / (2 * x ^ 2)) :
    deriv (fun x ↦ (dl - x) ^ 2 / 2 - 1 / (2 * x)) x = gs - dl := by
  subst egs
  have hder : HasDerivAt (fun x ↦ (dl - x) ^ 2 / 2 - 1 / (2 * x)) _ x :=
    ((((hasDerivAt_id' _).const_sub dl).fun_pow 2).div_const 2).fun_sub ((hasDerivAt_const _ 1).fun_div ((hasDerivAt_id' _).const_mul 2) (by positivity))
  rw [hder.deriv]
  ring

/-- The equilibrium curve x + 1/(2x²), which gives the scaled undeflected gap as a function of the scaled gap x, has the slope 1 − 1/x³. -/
theorem equilibrium_curve_slope (x : ℝ) (hx : 0 < x) :
    deriv (fun x ↦ x + 1 / (2 * x ^ 2)) x = 1 - 1 / x ^ 3 := by
  have hder : HasDerivAt (fun x ↦ x + 1 / (2 * x ^ 2)) _ x :=
    (hasDerivAt_id' _).fun_add ((hasDerivAt_const _ 1).fun_div (((hasDerivAt_id' _).fun_pow 2).const_mul 2) (by positivity))
  rw [hder.deriv]
  field_simp
  ring

/-- The difference between the equilibrium curve gs and the snap-in threshold 3/2 factorises as (x − 1)²(2x + 1)/(2x²). -/
theorem equilibrium_curve_excess_over_threshold (x gs : ℝ) (hx : 0 < x) (egs : gs = x + 1 / (2 * x ^ 2)) :
    gs - 3 / 2 = (x - 1) ^ 2 * (2 * x + 1) / (2 * x ^ 2) := by
  subst egs
  field_simp
  ring

/-- The finite-radius equilibrium curve x + 1/(2x²(1 + lm·x/2)²) has the slope 1 − (1 + lm·x)/(x³(1 + lm·x/2)³) with respect to x. -/
theorem finite_radius_equilibrium_curve_slope (x lm : ℝ) (hx : 0 < x) (hlm : 0 < lm) :
    deriv (fun x ↦ x + 1 / (2 * x ^ 2 * (1 + lm * x / 2) ^ 2)) x = 1 - (1 + lm * x) / (x ^ 3 * (1 + lm * x / 2) ^ 3) := by
  have hder : HasDerivAt (fun x ↦ x + 1 / (2 * x ^ 2 * (1 + lm * x / 2) ^ 2)) _ x :=
    (hasDerivAt_id' _).fun_add ((hasDerivAt_const _ 1).fun_div ((((hasDerivAt_id' _).fun_pow 2).const_mul 2).fun_mul (((((hasDerivAt_id' _).const_mul lm).div_const 2).const_add 1).fun_pow 2)) (by positivity))
  rw [hder.deriv]
  field_simp
  ring

/-- At fixed x, the finite-radius factor (1 + lm·x)/(1 + lm·x/2)³ of the force gradient has the derivative −x/2 with respect to lm at lm = 0. -/
theorem force_gradient_factor_first_order_coefficient (x : ℝ) (hx : 0 < x) (hne : (1 + 0 * x / 2) ^ 3 ≠ 0) :
    deriv (fun lm ↦ (1 + lm * x) / (1 + lm * x / 2) ^ 3) 0 = (-x) / 2 := by
  have hder : HasDerivAt (fun lm ↦ (1 + lm * x) / (1 + lm * x / 2) ^ 3) _ 0 :=
    (((hasDerivAt_id' _).mul_const x).const_add 1).fun_div (((((hasDerivAt_id' _).mul_const x).div_const 2).const_add 1).fun_pow 3) (by positivity)
  rw [hder.deriv]
  ring

/-- At fixed x, the scaled finite-radius attraction 1/(2x²(1 + lm·x/2)²) has the derivative −1/(2x) with respect to lm at lm = 0. -/
theorem scaled_attraction_first_order_coefficient (x : ℝ) (hx : 0 < x) (hne : 2 * x ^ 2 * (1 + 0 * x / 2) ^ 2 ≠ 0) :
    deriv (fun lm ↦ 1 / (2 * x ^ 2 * (1 + lm * x / 2) ^ 2)) 0 = (-1) / (2 * x) := by
  have hder : HasDerivAt (fun lm ↦ 1 / (2 * x ^ 2 * (1 + lm * x / 2) ^ 2)) _ 0 :=
    (hasDerivAt_const _ 1).fun_div ((((((hasDerivAt_id' _).mul_const x).div_const 2).const_add 1).fun_pow 2).const_mul (2 * x ^ 2)) (by positivity)
  rw [hder.deriv]
  field_simp
  ring

end SnapInOfAScanningProbe
